import Mathlib

/-!
# Axial ratio, energy and pressure of a model hexagonal metal at fixed volume

A model hexagonal close-packed metal under static, zero-temperature conditions has cell volume V and axial ratio c/a, equal to V₀ and γ₀ at zero pressure. With x = ln(V/V₀) and y = ln[(c/a)/γ₀], its energy per cell is assumed to be

E/V₀ = (Bs/4)(exp(−3x)/3 + exp(x) − 4/3) + Ds·x·y + Ks·y²/2.

The positive constants Bs, Ks and Ds are the volume stiffness, shape stiffness and shape–volume coupling. With tension positive, the axial minus basal stress is dss = σ_c − σ_a = (3/2)(1/V) ∂E/∂y. The mean pressure is p = −(1/V) ∂E/∂x = (Bs/4)(exp(−4x) − 1) − Ds·y·exp(−x). These relations are taken as given. Relaxing the shape at fixed volume makes dss vanish, at y = ys = −Ds·x/Ks. In this relaxed state, ess is E/V₀ and ps is the mean pressure.
-/

open Real

namespace AxialRatioEnergyAndPressureOf

/-- The stress difference σ_c − σ_a, computed as (3/2)·exp(−x) times the derivative of the model E/V₀ with respect to y at fixed x, equals (3/2)(Ds·x + Ks·y)·exp(−x). -/
theorem stress_difference_from_shape_derivative_of_energy (x y Bs Ks Ds dss : ℝ) (hBs : 0 < Bs) (hKs : 0 < Ks) (hDs : 0 < Ds)
    (edss : dss = 3 / 2 * (Ds * x + Ks * y) * exp (-x)) :
    3 / 2 * deriv (fun y ↦ Bs / 4 * (exp ((-3) * x) / 3 + exp x - 4 / 3) + Ds * x * y + Ks * y ^ 2 / 2) y * exp (-x) = dss := by
  subst edss
  have hder : HasDerivAt (fun y ↦ Bs / 4 * (exp ((-3) * x) / 3 + exp x - 4 / 3) + Ds * x * y + Ks * y ^ 2 / 2) _ y :=
    (((hasDerivAt_id' _).const_mul (Ds * x)).const_add (Bs / 4 * (exp ((-3) * x) / 3 + exp x - 4 / 3))).fun_add ((((hasDerivAt_id' _).fun_pow 2).const_mul Ks).div_const 2)
  rw [hder.deriv]
  ring

/-- At the relaxed shape y = −Ds·x/Ks, the model energy E/V₀ equals (Bs/4)(exp(−3x)/3 + exp(x) − 4/3) − Ds²·x²/(2Ks). -/
theorem energy_at_relaxed_axial_ratio (x Bs Ks Ds ess ys : ℝ) (hBs : 0 < Bs) (hKs : 0 < Ks) (hDs : 0 < Ds)
    (eess : ess = Bs / 4 * (exp ((-3) * x) / 3 + exp x - 4 / 3) - Ds ^ 2 * x ^ 2 / (2 * Ks))
    (eys : ys = (-Ds) * x / Ks) :
    Bs / 4 * (exp ((-3) * x) / 3 + exp x - 4 / 3) + Ds * x * ys + Ks * ys ^ 2 / 2 = ess := by
  subst eys eess
  field_simp
  ring

/-- At the relaxed shape y = −Ds·x/Ks, the mean pressure (Bs/4)(exp(−4x) − 1) − Ds·y·exp(−x) equals (Bs/4)(exp(−4x) − 1) + (Ds²/Ks)·x·exp(−x). -/
theorem mean_pressure_at_relaxed_axial_ratio (x Bs Ks Ds ps ys : ℝ) (hBs : 0 < Bs) (hKs : 0 < Ks) (hDs : 0 < Ds)
    (eps : ps = Bs / 4 * (exp ((-4) * x) - 1) + Ds ^ 2 / Ks * x * exp (-x))
    (eys : ys = (-Ds) * x / Ks) :
    Bs / 4 * (exp ((-4) * x) - 1) - Ds * ys * exp (-x) = ps := by
  subst eys eps
  ring

end AxialRatioEnergyAndPressureOf
